import Mathlib

/-!
# Frequency and temperature in the stiffness of a polishing pad

A linearly viscoelastic polishing pad is loaded periodically at a uniform and constant temperature. A change of temperature from the reference temperature Tr to T multiplies all its relaxation times by a common factor a(T), and its elastic strengths do not depend on temperature. The factor obeys the Williams-Landel-Ferry (WLF) law log₁₀ a(T) = −c1 (T − Tr)/(c2 + T − Tr), with the positive constants c1 (a pure number) and c2 (a temperature difference).

The pad is heated from T₁ to T₂, where x = T₁ − Tr > 0 and d = T₂ − T₁ > 0. Its dynamic modulus stays the same if the loading frequency is multiplied by s = a(T₁)/a(T₂). For a single temperature T, y = T − Tr > 0 is its excess over the reference temperature.
-/

open Real

namespace FrequencyAndTemperatureInTheStiffness

/-- By the WLF law, log₁₀ s = log₁₀ a(T₁) − log₁₀ a(T₂) equals c1 c2 d / ((c2 + x)(c2 + x + d)). -/
theorem log_frequency_factor_for_heating (c1 c2 x d : ℝ) (hc1 : 0 < c1) (hc2 : 0 < c2) (hx : 0 < x) (hd : 0 < d) :
    c1 * (x + d) / (c2 + x + d) - c1 * x / (c2 + x) = c1 * c2 * d / ((c2 + x) * (c2 + x + d)) := by
  field_simp
  ring

/-- The derivative of −log₁₀ a with respect to the temperature excess y is c1 c2 / (c2 + y)². -/
theorem deriv_neg_log_shift_factor (c1 c2 y : ℝ) (hc1 : 0 < c1) (hc2 : 0 < c2) (hy : 0 < y) :
    deriv (fun y ↦ c1 * y / (c2 + y)) y = c1 * c2 / (c2 + y) ^ 2 := by
  have hder : HasDerivAt (fun y ↦ c1 * y / (c2 + y)) _ y :=
    ((hasDerivAt_id' _).const_mul c1).fun_div ((hasDerivAt_id' _).const_add c2) (by positivity)
  rw [hder.deriv]
  ring

end FrequencyAndTemperatureInTheStiffness
